import Mathlib

/-!
# Magnetic branch of the embedding function of a model Stoner metal

A model metal at zero temperature has one orbital and one electron per atom, band width W, levels W(u/2+2u³) at filling u+1/2, and exchange energy −IM²/4, where I is the exchange parameter and M the magnetisation per atom. Its energy per atom is −3W/16−aM²+bM⁴, with a = (Wc−W)/8 and b = W/16. Here Wc = 2I is the band width at the magnetic onset. The band width scales as W = Wc√y, where y = ρ/ρc is the embedding density relative to its onset value.

In the theorems, ay and by' are the Landau coefficients a and b at y. Fn = −3Wc√y/16 is the nonmagnetic embedding energy. Fm = Wc(1/8−√y/4−1/(16√y)) is the magnetic branch, which applies for 1/4 ≤ y ≤ 1, where minimising over M lowers the energy by a²/(4b). At y = 1/4 the moment saturates at M = 1. These expressions are taken as given.
-/

open Real

namespace MagneticBranchOfTheEmbeddingFunction

/-- Subtracting the Landau energy gain a²/(4b), with both coefficients taken at the relative density y, from the nonmagnetic embedding energy gives the expression for the magnetic branch. -/
theorem magnetic_branch_eq_nonmagnetic_minus_landau_gain (Wc y Fm Fn ay by' : ℝ) (hWc : 0 < Wc) (hy : 0 < y)
    (eFm : Fm = Wc * (1 / 8 - √y / 4 - 1 / (16 * √y))) (eFn : Fn = (-3) * Wc * √y / 16)
    (eay : ay = Wc * (1 - √y) / 8) (eby' : by' = Wc * √y / 16) :
    Fn - ay ^ 2 / (4 * by') = Fm := by
  subst eby' eay eFn eFm
  field_simp
  ring

/-- At the onset y = 1 the magnetic branch has the value −3Wc/16, which is the nonmagnetic value there. -/
theorem magnetic_branch_value_at_onset (Wc : ℝ) (hWc : 0 < Wc) :
    Wc * (1 / 8 - √1 / 4 - 1 / (16 * √1)) = (-3) * Wc / 16 := by
  ring

/-- The derivative of the magnetic branch with respect to y is −3Wc/32 at the onset y = 1. -/
theorem magnetic_branch_slope_at_onset (Wc : ℝ) (hWc : 0 < Wc) :
    deriv (fun y ↦ Wc * (1 / 8 - √y / 4 - 1 / (16 * √y))) 1 = (-3) * Wc / 32 := by
  have hder : HasDerivAt (fun y ↦ Wc * (1 / 8 - √y / 4 - 1 / (16 * √y))) _ 1 :=
    (((((hasDerivAt_id' _).sqrt (by positivity)).div_const 4).const_sub (1 / 8)).fun_sub ((hasDerivAt_const _ 1).fun_div (((hasDerivAt_id' _).sqrt (by positivity)).const_mul 16) (by positivity))).const_mul Wc
  rw [hder.deriv]
  ring

/-- The derivative of the nonmagnetic embedding energy with respect to y is also −3Wc/32 at the onset y = 1. -/
theorem nonmagnetic_branch_slope_at_onset (Wc : ℝ) (hWc : 0 < Wc) :
    deriv (fun y ↦ (-3) * Wc * √y / 16) 1 = (-3) * Wc / 32 := by
  have hder : HasDerivAt (fun y ↦ (-3) * Wc * √y / 16) _ 1 :=
    (((hasDerivAt_id' _).sqrt (by positivity)).const_mul ((-3) * Wc)).div_const 16
  rw [hder.deriv]
  ring

/-- At y = 1/4, where the moment saturates, the magnetic branch has the value −Wc/8. -/
theorem magnetic_branch_value_at_saturation (Wc : ℝ) (hWc : 0 < Wc) :
    Wc * (1 / 8 - √(1 / 4) / 4 - 1 / (16 * √(1 / 4))) = (-Wc) / 8 := by
  ring

/-- The energy gain (Wc−W)²/(16W), with b taken at the actual band width, minus the gain (Wc−W)²/(16Wc), with b frozen at its onset value, equals (Wc−W)³/(16·W·Wc). -/
theorem landau_gain_difference_from_freezing_b (W Wc : ℝ) (hW : 0 < W) (hWc : 0 < Wc) :
    (Wc - W) ^ 2 / (16 * W) - (Wc - W) ^ 2 / (16 * Wc) = (Wc - W) ^ 3 / (16 * W * Wc) := by
  field_simp

end MagneticBranchOfTheEmbeddingFunction
